import Mathlib

/-!
# Pair annihilation and fusion: reaction terms and the rate equation

Particles hop on a d-dimensional lattice of spacing a. A site holding N particles undergoes a reaction at rate κN(N−1), either annihilation A + A → 0 or fusion A + A → A. In the coherent-state action, with density field φ and conjugate field φ̃, the reaction term is λ(φ̃² − 1)φ² for annihilation and λ(φ̃² − φ̃)φ² for fusion. The uniform saddle point for annihilation gives the rate equation dn/dt = −2λn² for the density n.

The symbol lam is λ = κaᵈ, nn is the initial density n₀, and t is time. For annihilation, ph is φ and pb is the shifted field φ̃ − 1. For fusion, they are the rescaled fields ph = φ/2 and pb = 2(φ̃ − 1). All these variables, including the field values, are taken as positive real numbers.
-/

open Real

namespace PairAnnihilationAndFusionReactionTerms

/-- Under the shift φ̃ = 1 + pb, the annihilation term λ(φ̃² − 1)·ph² becomes the sum of a cubic term 2λ·pb·ph² and a quartic term λ·pb²·ph². -/
theorem annihilation_term_after_field_shift (lam pb ph : ℝ) (hlam : 0 < lam) (hpb : 0 < pb) (hph : 0 < ph) :
    lam * ((1 + pb) ^ 2 - 1) * ph ^ 2 = 2 * lam * pb * ph ^ 2 + lam * pb ^ 2 * ph ^ 2 := by
  ring

/-- For t > 0, the tree-level density n(t) = n₀/(1 + 2λn₀t) satisfies the rate equation dn/dt = −2λn². -/
theorem tree_level_density_solves_rate_equation (t lam nn : ℝ) (ht : 0 < t) (hlam : 0 < lam) (hnn : 0 < nn) :
    deriv (fun t ↦ nn / (1 + 2 * lam * nn * t)) t = (-2) * lam * (nn / (1 + 2 * lam * nn * t)) ^ 2 := by
  have hder : HasDerivAt (fun t ↦ nn / (1 + 2 * lam * nn * t)) _ t :=
    (hasDerivAt_const _ nn).fun_div (((hasDerivAt_id' _).const_mul (2 * lam * nn)).const_add 1) (by positivity)
  rw [hder.deriv]
  field_simp
  ring

/-- With φ̃ = 1 + pb/2 and φ = 2·ph, the fusion term λ(φ̃² − φ̃)φ² equals 2λ·pb·ph² + λ·pb²·ph², the form of the shifted annihilation term. -/
theorem rescaled_fusion_term_has_annihilation_form (lam pb ph : ℝ) (hlam : 0 < lam) (hpb : 0 < pb) (hph : 0 < ph) :
    lam * ((1 + pb / 2) ^ 2 - (1 + pb / 2)) * (2 * ph) ^ 2 = 2 * lam * pb * ph ^ 2 + lam * pb ^ 2 * ph ^ 2 := by
  ring

end PairAnnihilationAndFusionReactionTerms
